import Mathlib

/-!
# Length of the heat-affected zone above a melting wire end

A melting front climbs at constant speed u along a semi-infinite wire with constant thermal diffusivity a, uniform temperature over each cross-section, no side losses and no heat sources in the solid. The front is at the melting temperature ym, and far above it the wire is at temperature y0. The temperature profile, taken to be steady in the frame of the front, is T(x) = y0 + (ym − y0)·exp(−u·x/a), where x ≥ 0 is the distance above the front. The heat-affected zone is the solid at or above the recrystallisation threshold yr, with y0 < yr < ym in the physical situation. Setting T(L) = yr gives its length L = (a/u)·ln((ym − y0)/(yr − y0)). The expressions for T and L are taken as given. Temperatures are absolute, and log in the theorems is the natural logarithm.
-/

open Real

namespace LengthOfTheHeatAffectedZone

/-- At the front, x = 0, the temperature profile takes the melting temperature ym. -/
theorem temperature_at_front_eq_melting_temperature (a u y0 ym : ℝ) (ha : 0 < a) (hu : 0 < u) (hy0 : 0 < y0) (hym : 0 < ym) :
    y0 + (ym - y0) * exp ((-u) * 0 / a) = ym := by
  norm_num

/-- The derivative of the zone length with respect to the melting temperature ym, with the other parameters fixed, is (a/u)/(ym − y0). -/
theorem deriv_zone_length_wrt_melting_temperature (a u y0 yr ym : ℝ) (ha : 0 < a) (hu : 0 < u) (hy0 : 0 < y0) (hyr : 0 < yr) (hym : 0 < ym)
    (hne : yr - y0 ≠ 0) (hne1 : ym - y0 ≠ 0) :
    deriv (fun ym ↦ a / u * log ((ym - y0) / (yr - y0))) ym = a / u / (ym - y0) := by
  have hder : HasDerivAt (fun ym ↦ a / u * log ((ym - y0) / (yr - y0))) _ ym :=
    ((((hasDerivAt_id' _).sub_const y0).div_const (yr - y0)).log (by positivity)).const_mul (a / u)
  rw [hder.deriv]
  field_simp

/-- The derivative of the zone length with respect to the temperature y0 far above the front, with the other parameters fixed, is (a/u)/(yr − y0) − (a/u)/(ym − y0). -/
theorem deriv_zone_length_wrt_far_wire_temperature (a u y0 yr ym : ℝ) (ha : 0 < a) (hu : 0 < u) (hy0 : 0 < y0) (hyr : 0 < yr) (hym : 0 < ym)
    (hne : yr - y0 ≠ 0) (hne1 : ym - y0 ≠ 0) :
    deriv (fun y0 ↦ a / u * log ((ym - y0) / (yr - y0))) y0 = a / u / (yr - y0) - a / u / (ym - y0) := by
  have hder : HasDerivAt (fun y0 ↦ a / u * log ((ym - y0) / (yr - y0))) _ y0 :=
    ((((hasDerivAt_id' _).const_sub ym).fun_div ((hasDerivAt_id' _).const_sub yr) hne).log (by positivity)).const_mul (a / u)
  rw [hder.deriv]
  field_simp
  ring

end LengthOfTheHeatAffectedZone
